import Mathlib

/-!
# Inversion capacitance of a reverse-biased MOS structure in the charge-sheet approximation

An n-type region contacts the inversion layer of a MOS structure on uniformly doped p-type silicon. Electrons obey Boltzmann statistics, and the charge-sheet approximation places them in a sheet of zero thickness at the surface, above a depletion layer without holes.

The surface potential relative to the neutral bulk is s, z is twice the Fermi potential, w is the channel-to-bulk voltage (positive for reverse bias), and p is the thermal voltage k_BT/q. The coefficient k0 is √(2qε_sN_A), with ε_s the permittivity of silicon and N_A the acceptor density.

Per unit area, the depletion charge has magnitude k0·√s and the inversion charge k0·(√(s + p·exp((s − z − w)/p)) − √s). The inversion capacitance is minus the derivative of the latter with respect to w at fixed s. The ratio of inversion to depletion charge magnitude is r.
-/

open Real

namespace InversionCapacitanceOfAReverseBiased

/-- The inversion capacitance equals the inversion charge divided by twice the thermal voltage, times the ratio of (inversion charge plus twice the depletion charge) to (inversion charge plus depletion charge), with all charges taken as magnitudes. -/
theorem inversion_capacitance_from_inversion_and_depletion_charge (s z w k0 p : ℝ) (hs : 0 < s) (hz : 0 < z) (hw : 0 < w) (hk0 : 0 < k0) (hp : 0 < p)
    (hne : 2 * p * (k0 * (√(s + p * exp ((s - z - w) / p)) - √s) + k0 * √s) ≠ 0) :
    -deriv (fun w ↦ k0 * (√(s + p * exp ((s - z - w) / p)) - √s)) w = k0 * (√(s + p * exp ((s - z - w) / p)) - √s) * (k0 * (√(s + p * exp ((s - z - w) / p)) - √s) + 2 * k0 * √s) / (2 * p * (k0 * (√(s + p * exp ((s - z - w) / p)) - √s) + k0 * √s)) := by
  have hder : HasDerivAt (fun w ↦ k0 * (√(s + p * exp ((s - z - w) / p)) - √s)) _ w :=
    (((((((hasDerivAt_id' _).const_sub (s - z)).div_const p).exp.const_mul p).const_add s).sqrt (by positivity)).sub_const (√s)).const_mul k0
  rw [hder.deriv]
  grind

/-- The inversion capacitance times the thermal voltage, divided by the inversion charge magnitude, is written as a function of the charge ratio r in two equal forms: (r + 2)/(2(r + 1)) and half of 1 + 1/(1 + r). -/
theorem normalized_capacitance_in_terms_of_charge_ratio (r : ℝ) (hr : 0 < r) :
    (r + 2) / (2 * (r + 1)) = (1 + 1 / (1 + r)) / 2 := by
  field_simp
  ring

/-- Replacing the inversion capacitance by the inversion charge magnitude over twice the thermal voltage underestimates it by the fraction 1/(2 + r). -/
theorem strong_inversion_form_relative_underestimate (r : ℝ) (hr : 0 < r) :
    1 - 1 / 2 / ((1 + 1 / (1 + r)) / 2) = 1 / (2 + r) := by
  field_simp
  ring

/-- Replacing the inversion capacitance by the inversion charge magnitude over the thermal voltage overestimates it by the fraction r/(2 + r). -/
theorem weak_inversion_form_relative_overestimate (r : ℝ) (hr : 0 < r) :
    1 / ((1 + 1 / (1 + r)) / 2) - 1 = r / (2 + r) := by
  field_simp
  ring

end InversionCapacitanceOfAReverseBiased
